import Mathlib

/-!
# Phase shift of a resonant f level: density of states and slope at the Fermi level

A non-interacting f level coupled to a wide, flat conduction band scatters electrons with the phase shift η(E) = π/2 − arctan((ε − E)/Δ). Here en is the energy E measured from the Fermi level, ep is the centre ε of the resonance, and Dl is its half width at half maximum Δ > 0.

For interacting f electrons, assume a Fermi-liquid ground state, N equivalent channels, and an f density of states per lattice site equal to that of a single site. The f occupation and γ, the f part of C/T per site as T → 0, then fix the renormalised resonance. A doublet (N = 2) holding one electron has centre 0 and half width 2πk_B²/(3γ), so η(E) = π/2 + arctan(3γE/(2πk_B²)). The symbol gg is γ/k_B² > 0, with k_B the Boltzmann constant.
-/

open Real

namespace PhaseShiftOfAResonantF

/-- For Δ > 0, the energy derivative of the resonant phase shift η(E) = π/2 − arctan((ε − E)/Δ), divided by π, equals the Lorentzian Δ/(π((ε − E)² + Δ²)), which is the f density of states of one channel. -/
theorem phase_shift_derivative_over_pi_eq_lorentzian (en ep Dl : ℝ) (hDl : 0 < Dl) (hne : π * ((ep - en) ^ 2 + Dl ^ 2) ≠ 0) :
    deriv (fun en ↦ π / 2 - arctan ((ep - en) / Dl)) en / π = Dl / (π * ((ep - en) ^ 2 + Dl ^ 2)) := by
  have hder : HasDerivAt (fun en ↦ π / 2 - arctan ((ep - en) / Dl)) _ en :=
    (((hasDerivAt_id' _).const_sub ep).div_const Dl).arctan.const_sub (π / 2)
  rw [hder.deriv]
  field_simp
  ring

/-- The phase shift η(E) = π/2 + arctan(3γE/(2πk_B²)) of a singly occupied doublet has the slope dη/dE = 3γ/(2πk_B²) at the Fermi level E = 0. -/
theorem doublet_phase_shift_slope_at_fermi_level (gg : ℝ) (hgg : 0 < gg) :
    deriv (fun en ↦ π / 2 + arctan (3 * gg * en / (2 * π))) 0 = 3 * gg / (π * 2) := by
  have hder : HasDerivAt (fun en ↦ π / 2 + arctan (3 * gg * en / (2 * π))) _ 0 :=
    (((hasDerivAt_id' _).const_mul (3 * gg)).div_const (2 * π)).arctan.const_add (π / 2)
  rw [hder.deriv]
  ring

end PhaseShiftOfAResonantF
